import Mathlib

/-!
# Second-sound speed in a crystal with one longitudinal and two transverse Debye branches

An unbounded model dielectric crystal, far below its Debye temperatures, has one longitudinal phonon branch of speed c_L and two transverse branches of speed c_T, all isotropic, with speeds independent of temperature. Normal scattering is instantaneous and imposes one temperature and one drift velocity; resistive scattering is absent. Conservation of energy and crystal momentum then gives, for small disturbances, the second-sound speed v through v² = (Σ c_j⁻³)/(3 Σ c_j⁻⁵), summed over the three branch speeds c_j. This formula is taken as a premise.

In the theorems, y is the transverse speed c_T and r is the ratio c_T/c_L, so y/r is the longitudinal speed c_L. The sensitivity s_L = ∂ln v/∂ln c_L is taken at fixed c_T. Its expression (5r⁵/(2 + r⁵) − 3r³/(2 + r³))/2, obtained by differentiation, is also taken as given.
-/

open Real

namespace SecondSoundSpeedInACrystal

/-- For one longitudinal branch of speed y/r and two transverse branches of speed y, with y and r positive, the expression (Σ c_j⁻³)/(3 Σ c_j⁻⁵) for the squared second-sound speed equals y²(2 + r³)/(3(2 + r⁵)). -/
theorem second_sound_speed_squared_in_terms_of_speed_ratio (y r : ℝ) (hy : 0 < y) (hr : 0 < r) :
    (1 / (y / r) ^ 3 + 2 * (1 / y ^ 3)) / (3 * (1 / (y / r) ^ 5 + 2 * (1 / y ^ 5))) = y ^ 2 * (2 + r ^ 3) / (3 * (2 + r ^ 5)) := by
  field_simp
  ring

/-- For a positive speed ratio r, the expression (5r⁵/(2 + r⁵) − 3r³/(2 + r³))/2 for the sensitivity of the second-sound speed to the longitudinal speed equals r³(r⁵ + 5r² − 3)/((2 + r³)(2 + r⁵)). -/
theorem longitudinal_sensitivity_as_single_fraction (r : ℝ) (hr : 0 < r) :
    (5 * r ^ 5 / (2 + r ^ 5) - 3 * r ^ 3 / (2 + r ^ 3)) / 2 = r ^ 3 * (r ^ 5 + 5 * r ^ 2 - 3) / ((2 + r ^ 3) * (2 + r ^ 5)) := by
  field_simp
  ring

end SecondSoundSpeedInACrystal
